import Mathlib

/-!
# Calibrating cross-talk in a silicon photomultiplier: mean and variance of the correction factor

In a silicon photomultiplier, every avalanche independently triggers a Poisson number of further avalanches with mean l, where 0 < l < 1. A calibration records n independent clusters, each started by a single primary avalanche, with S avalanches in total. The ratio R = n/S estimates 1 − l, the factor that converts a mean avalanche count into a mean number of primary detections.

The branching model gives the averages

⟨1/S⟩ = 1/n − l/(n + 1),

⟨1/S²⟩ = 1/n² − l/(n + 1)² − l/(n(n + 1)) + l²/((n + 1)(n + 2)).

These expressions are taken as given. The theorems prove the algebra leading from them to the mean and variance of R, with n and l treated as positive real numbers.
-/

open Real

namespace CalibratingCrossTalkInASilicon

/-- With the given expression for ⟨1/S⟩, the mean ⟨R⟩ = n⟨1/S⟩ equals 1 − l plus the bias l/(n + 1). -/
theorem correction_factor_mean_closed_form (n l : ℝ) (hn : 0 < n) (hl : 0 < l) :
    n * (1 / n - l / (n + 1)) = 1 - l + l / (n + 1) := by
  field_simp
  ring

/-- With the given expressions for ⟨1/S⟩ and ⟨1/S²⟩, the variance Var R = n²⟨1/S²⟩ − n²⟨1/S⟩² equals (nl/(n + 1)²)·(1 − nl/(n + 2)). -/
theorem correction_factor_variance_closed_form (n l : ℝ) (hn : 0 < n) (hl : 0 < l) :
    n ^ 2 * (1 / n ^ 2 - l / (n + 1) ^ 2 - l / (n * (n + 1)) + l ^ 2 / ((n + 1) * (n + 2))) - n ^ 2 * (1 / n - l / (n + 1)) ^ 2 = n * l / (n + 1) ^ 2 * (1 - n * l / (n + 2)) := by
  field_simp
  ring

end CalibratingCrossTalkInASilicon
